import Mathlib

/-!
# Residual-layer etch of an imprinted resist line

An imprinted resist line stands on a residual layer of the same resist, which is etched down to the substrate. A surface element with outward unit normal (n_x, n_z) recedes along that normal by (n_z + b|n_x|) ds. Here s is the depth removed so far from a horizontal resist face, and b is the constant lateral-to-vertical etch ratio. The horizontal distance from the centre plane of the line is x. For the profile example, heights and distances are in units of a fixed length.

For the base width, the line has straight walls with taper angle al from the vertical, and w is its width at the foot before the etch. Two places have residual-layer thicknesses r1 and r2 and the same w. Both are etched to the same total depth dd, which is at least r1 and r2. The substrate is not etched.
-/

open Real

namespace ResidualLayerEtchOfAnImprinted

/-- The Gaussian height profile exp(−x²), shifted by b·s towards smaller x and lowered by s, satisfies the etch equation ∂h/∂s = −1 + b ∂h/∂x on the right half of the line. -/
theorem shifted_gaussian_profile_satisfies_etch_equation (x s b : ℝ) (hx : 0 < x) (hs : 0 < s) (hb : 0 < b) :
    deriv (fun s ↦ exp (-(x + b * s) ^ 2) - s) s = (-1) + b * deriv (fun x ↦ exp (-(x + b * s) ^ 2) - s) x := by
  have hder1 : HasDerivAt (fun s ↦ exp (-(x + b * s) ^ 2) - s) _ s :=
    ((((hasDerivAt_id' _).const_mul b).const_add x).fun_pow 2).fun_neg.exp.fun_sub (hasDerivAt_id' _)
  have hder2 : HasDerivAt (fun x ↦ exp (-(x + b * s) ^ 2) - s) _ x :=
    (((hasDerivAt_id' _).add_const (b * s)).fun_pow 2).fun_neg.exp.sub_const s
  rw [hder1.deriv, hder2.deriv]
  ring

/-- If the final base width at each place is the foot width w less the taper loss 2(dd − r) tan(al) and the lateral loss 2·b·dd, with r = r1 or r2, the widths at the two places differ by 2(r1 − r2) tan(al). -/
theorem base_width_difference_for_uneven_residual_layer (w b r1 r2 dd al : ℝ) (hw : 0 < w) (hb : 0 < b) (hr1 : 0 < r1) (hr2 : 0 < r2)
    (hdd : 0 < dd) (hal : 0 < al) :
    w - 2 * (dd - r1) * tan al - 2 * b * dd - (w - 2 * (dd - r2) * tan al - 2 * b * dd) = 2 * (r1 - r2) * tan al := by
  ring

end ResidualLayerEtchOfAnImprinted
